import Mathlib

/-!
# Traction balance and elastic energy around an ion track in a metallic glass

A swift ion heats a cylindrical track of radius b in an isotropic, linear elastic metallic glass with shear modulus G, Poisson ratio nu and Lamé constant lam = 2·G·nu/(1 − 2·nu). The unheated surroundings hold the axial strain at zero. The track's thermal strain th is the linear expansion coefficient times its uniform temperature excess. Volume-conserving flow fully relaxes the shear stress in the hot track, leaving the plastic strain diag(pf, pf, −2·pf) and the outward wall displacement 3·pf·b. Cooling is elastic; p denotes the same transverse plastic strain, now frozen, and kc·b the wall displacement after cooling. Tension is positive. A wall displacement κ·b produces the radial stress −2·G·κ just outside the wall. For a radial displacement u(r) in the surroundings, e1 = du/dr is the radial strain and e2 = u/r the hoop strain. The theorems assume G > 0, nu > 0 and nu ≠ 1/2.
-/

open Real

namespace TractionBalanceAndElasticEnergyAround

/-- For th > 0 and nu ≠ 5/4, the plastic strain pf = th·(1 + nu)/(5 − 4·nu) makes the radial stress in the hot track, with wall displacement 3·pf·b, equal to the radial stress −6·G·pf just outside the wall. -/
theorem relaxed_plastic_strain_balances_hot_wall_traction (nu th G lam pf : ℝ) (hnu : 0 < nu) (hth : 0 < th) (hG : 0 < G) (hne : 1 - 2 * nu ≠ 0)
    (hne1 : 5 - 4 * nu ≠ 0) (elam : lam = 2 * G * nu / (1 - 2 * nu))
    (epf : pf = th * (1 + nu) / (5 - 4 * nu)) :
    2 * G * (3 * pf - th - pf) + lam * (6 * pf - 3 * th) = (-6) * G * pf := by
  subst epf elam
  grind

/-- For p > 0 and nu ≠ 1, the relative wall displacement kc = p·(1 − 2·nu)/(2·(1 − nu)) makes the radial stress in the cooled track equal to the radial stress −2·G·kc just outside the wall. -/
theorem cooled_wall_displacement_balances_traction (nu G p kc lam : ℝ) (hnu : 0 < nu) (hG : 0 < G) (hp : 0 < p) (hne : 2 * (1 - nu) ≠ 0)
    (hne1 : 1 - 2 * nu ≠ 0) (ekc : kc = p * (1 - 2 * nu) / (2 * (1 - nu)))
    (elam : lam = 2 * G * nu / (1 - 2 * nu)) :
    2 * G * (kc - p) + 2 * lam * kc = (-2) * G * kc := by
  subst elam ekc
  grind

/-- At zero axial strain, the elastic energy density lam·(e1 + e2)²/2 + G·(e1² + e2²) equals (lam/2 + G) times the squared dilatation (e1 + e2)², minus the cross term 2·G·e1·e2. -/
theorem plane_strain_energy_density_as_dilatation_and_cross_term (nu G e1 e2 lam : ℝ) (hnu : 0 < nu) (hG : 0 < G) (hne : 1 - 2 * nu ≠ 0)
    (elam : lam = 2 * G * nu / (1 - 2 * nu)) :
    lam * (e1 + e2) ^ 2 / 2 + G * (e1 ^ 2 + e2 ^ 2) = (lam / 2 + G) * (e1 + e2) ^ 2 - 2 * G * e1 * e2 := by
  subst elam
  ring

end TractionBalanceAndElasticEnergyAround
